import Mathlib

/-!
# Precursor coverage under a periodically pulsed beam

A beam dissociates adsorbed precursor molecules during a dwell time a and is off during a refresh time b, in a repeating cycle. Coverage means intact adsorbed molecules per area. It is laterally uniform, without surface diffusion. Gas arrives at constant flux and sticks only on free sites; a dissociation frees its site at once.

A is the adsorption rate per area on the empty surface, k is A divided by the site density plus the desorption rate per molecule, g is the dissociation rate per adsorbed molecule with the beam on, and q = k + g. The steady coverages are ndS with the beam on and nrS with it off. In the periodic state, yS is the coverage at beam-on minus ndS, non is the coverage at time t after beam-on, and noff is the coverage at time t after beam-off.
-/

open Real

namespace PrecursorCoverageUnderAPeriodicallyPulsed

/-- In the periodic state, the coverage non at time t after beam-on has the time derivative A − q·non. It thus satisfies the rate equation for the dwell. -/
theorem dwell_coverage_satisfies_rate_equation (A k g a b t q ndS nrS yS non : ℝ) (hA : 0 < A) (hk : 0 < k) (hg : 0 < g) (ha : 0 < a)
    (hb : 0 < b) (ht : 0 < t) (hne : 1 - exp ((-k) * b - q * a) ≠ 0)
    (hne1 : 1 - exp ((-k) * b - (k + g) * a) ≠ 0) (eq : q = k + g) (endS : ndS = A / q)
    (enrS : nrS = A / k)
    (eyS : yS = (nrS - ndS) * (1 - exp ((-k) * b)) / (1 - exp ((-k) * b - q * a)))
    (enon : non = ndS + yS * exp ((-q) * t)) :
    deriv (fun t ↦ A / (k + g) + (A / k - A / (k + g)) * (1 - exp ((-k) * b)) / (1 - exp ((-k) * b - (k + g) * a)) * exp ((-(k + g)) * t)) t = A - q * non := by
  subst enon eyS enrS endS eq
  have hder : HasDerivAt (fun t ↦ A / (k + g) + (A / k - A / (k + g)) * (1 - exp ((-k) * b)) / (1 - exp ((-k) * b - (k + g) * a)) * exp ((-(k + g)) * t)) _ t :=
    (((hasDerivAt_id' _).const_mul (-(k + g))).exp.const_mul ((A / k - A / (k + g)) * (1 - exp ((-k) * b)) / (1 - exp ((-k) * b - (k + g) * a)))).const_add (A / (k + g))
  rw [hder.deriv]
  field_simp
  ring

/-- In the periodic state, the coverage noff at time t after beam-off has the time derivative A − k·noff. It thus satisfies the rate equation for the refresh. -/
theorem refresh_coverage_satisfies_rate_equation (A k g a b t q ndS nrS yS noff : ℝ) (hA : 0 < A) (hk : 0 < k) (hg : 0 < g) (ha : 0 < a)
    (hb : 0 < b) (ht : 0 < t) (hne : 1 - exp ((-k) * b - q * a) ≠ 0)
    (hne1 : 1 - exp ((-k) * b - (k + g) * a) ≠ 0) (eq : q = k + g) (endS : ndS = A / q)
    (enrS : nrS = A / k)
    (eyS : yS = (nrS - ndS) * (1 - exp ((-k) * b)) / (1 - exp ((-k) * b - q * a)))
    (enoff : noff = nrS - (nrS - ndS - yS * exp ((-q) * a)) * exp ((-k) * t)) :
    deriv (fun t ↦ A / k - (A / k - A / (k + g) - (A / k - A / (k + g)) * (1 - exp ((-k) * b)) / (1 - exp ((-k) * b - (k + g) * a)) * exp ((-(k + g)) * a)) * exp ((-k) * t)) t = A - k * noff := by
  subst enoff eyS enrS endS eq
  have hder : HasDerivAt (fun t ↦ A / k - (A / k - A / (k + g) - (A / k - A / (k + g)) * (1 - exp ((-k) * b)) / (1 - exp ((-k) * b - (k + g) * a)) * exp ((-(k + g)) * a)) * exp ((-k) * t)) _ t :=
    (((hasDerivAt_id' _).const_mul (-k)).exp.const_mul (A / k - A / (k + g) - (A / k - A / (k + g)) * (1 - exp ((-k) * b)) / (1 - exp ((-k) * b - (k + g) * a)) * exp ((-(k + g)) * a))).const_sub (A / k)
  rw [hder.deriv]
  field_simp
  ring

end PrecursorCoverageUnderAPeriodicallyPulsed
